import Mathlib

/-!
# Barrier to an ion jump when the field moves the well and the top

A fluoride ion enters a fluorosilyl layer on silicon by jumping over an energy barrier. A uniform field exerts a force f > 0 on it, turning the zero-field energy U(x) into U(x) − fx, where x runs towards the silicon. Without field, the well lies at x = 0 and the barrier top at x = a (half a jump), and W is the barrier height. The stiffnesses are k0 = U″(0) for the well and k1 = −U″(a) for the top. All these constants are positive.

In the parabolic approximation, U(x) = k0·x²/2 near the well and U(x) = W − k1·(x − a)²/2 near the top. The force moves the well to f/k0 and the top to a − f/k1. For two parabolic arcs of equal stiffness 4W/a², joined smoothly at a/2, the barrier is taken as W(1 − fa/(2W))², valid for f ≤ 2W/a.
-/

open Real

namespace BarrierToAnIonJumpWhen

/-- In the parabolic approximation, the energy in the field at the displaced top a − f/k1 minus that at the displaced well f/k0 equals W − fa + (f²/2)(1/k0 + 1/k1). -/
theorem barrier_between_displaced_parabolic_well_and_top (a W f k0 k1 : ℝ) (ha : 0 < a) (hW : 0 < W) (hf : 0 < f) (hk0 : 0 < k0) (hk1 : 0 < k1) :
    W - k1 * (a - f / k1 - a) ^ 2 / 2 - f * (a - f / k1) - (k0 * (f / k0) ^ 2 / 2 - f * (f / k0)) = W - f * a + f ^ 2 / 2 * (1 / k0 + 1 / k1) := by
  field_simp
  ring

/-- The barrier expression for two equal parabolic arcs, W(1 − fa/(2W))², equals the rigid-barrier value W − fa plus the quadratic term f²a²/(4W). -/
theorem two_arc_barrier_expansion (a W f : ℝ) (ha : 0 < a) (hW : 0 < W) (hf : 0 < f) :
    W * (1 - f * a / (2 * W)) ^ 2 = W - f * a + f ^ 2 * a ^ 2 / (4 * W) := by
  field_simp
  ring

end BarrierToAnIonJumpWhen
